import Mathlib

/-!
# Voltage drop along a uniformly loaded power rail with unequal feeds

A straight supply rail of length L carries steady currents and is held at each end by an ideal voltage source. The rail has constant resistance per length r, and the cells along it draw a constant current per length i, independent of the local voltage. The feed at x = L has a voltage lower by d than the feed at x = 0. The drop at position x is the voltage of the feed at x = 0 minus the rail potential at x. Under these premises it is given by r·i·x·(L − x)/2 + d·x/L.
-/

open Real

namespace VoltageDropAlongAUniformlyLoaded

/-- The derivative of the drop formula with respect to position x is zero at x = L/2 + d/(r·i·L). -/
theorem deriv_voltage_drop_eq_zero (L r i d : ℝ) (hL : 0 < L) (hr : 0 < r) (hi : 0 < i) (hd : 0 < d) :
    deriv (fun x ↦ r * i * x * (L - x) / 2 + d * x / L) (L / 2 + d / (r * i * L)) = 0 := by
  have hder : HasDerivAt (fun x ↦ r * i * x * (L - x) / 2 + d * x / L) _ (L / 2 + d / (r * i * L)) :=
    ((((hasDerivAt_id' _).const_mul (r * i)).fun_mul ((hasDerivAt_id' _).const_sub L)).div_const 2).fun_add (((hasDerivAt_id' _).const_mul d).div_const L)
  rw [hder.deriv]
  field_simp
  ring

/-- At x = L/2 + d/(r·i·L), the drop formula gives the value (r·i·L²/8)·(1 + 2d/(r·i·L²))². -/
theorem voltage_drop_at_stationary_point (L r i d : ℝ) (hL : 0 < L) (hr : 0 < r) (hi : 0 < i) (hd : 0 < d) :
    r * i * (L / 2 + d / (r * i * L)) * (L - (L / 2 + d / (r * i * L))) / 2 + d * (L / 2 + d / (r * i * L)) / L = r * i * L ^ 2 / 8 * (1 + 2 * d / (r * i * L ^ 2)) ^ 2 := by
  field_simp
  ring

end VoltageDropAlongAUniformlyLoaded
